import Mathlib

/-!
# Ground hyperfine structure and the alkali tune-out point between the D lines

Light drives an alkali s–p transition of angular frequency w0 and fine-structure splitting df. Second-order perturbation theory and the rotating-wave approximation are assumed; p-level hyperfine structure is omitted. With hb = ħ, cc the speed of light, ep = ε₀, dip the dipole matrix element and Efield the field amplitude, the decay rate is Γ = w0³·dip²/(3π·ep·hb·cc³) and the intensity is 𝓘 = ep·cc·Efield²/2. Put K = π·cc²·Γ·𝓘/(2·w0³); d1 is the detuning from a single line.

For detuning Δ₁ from D1 and ground hyperfine energy ee (an angular frequency), both referred to the ground centroid, the scalar potential is K·[2/(Δ₁ + ee − df) + 1/(Δ₁ + ee)]. Its zero, the tune-out point, moves from the uncorrected df/3 to df/3 − ee. Applied there, the hyperfine-free rule ρ = (df − Δ₁)/Δ₁ gives the apparent D2:D1 strength ratio (2·df + 3·ee)/(df − 3·ee).
-/

open Real

namespace GroundHyperfineStructureAndTheAlkali

/-- For positive detuning d1, the two-level light shift ħΩ²/(4·d1) with Rabi frequency Ω = dip·Efield/ħ equals 3π·cc²·Γ·𝓘/(2·w0³·d1), that is, 3K/d1. -/
theorem light_shift_in_terms_of_decay_rate_and_intensity (d1 hb cc ep dip Efield w0 : ℝ) (hd1 : 0 < d1) (hhb : 0 < hb) (hcc : 0 < cc)
    (hep : 0 < ep) (hdip : 0 < dip) (hEfield : 0 < Efield) (hw0 : 0 < w0) :
    hb * (dip * Efield / hb) ^ 2 / (4 * d1) = 3 * π * cc ^ 2 * (w0 ^ 3 * dip ^ 2 / (3 * π * ep * hb * cc ^ 3)) * (ep * cc * Efield ^ 2 / 2) / (2 * w0 ^ 3) / d1 := by
  field_simp
  ring

/-- The derivative of the apparent D2:D1 strength ratio with respect to the ground hyperfine energy ee, taken at ee = 0, is 9/df. -/
theorem apparent_strength_ratio_slope_in_hyperfine_energy (df : ℝ) (hdf : 0 < df) (hne : df - 3 * 0 ≠ 0) :
    deriv (fun ee ↦ (2 * df + 3 * ee) / (df - 3 * ee)) 0 = 9 / df := by
  have hder : HasDerivAt (fun ee ↦ (2 * df + 3 * ee) / (df - 3 * ee)) _ 0 :=
    (((hasDerivAt_id' _).const_mul 3).const_add (2 * df)).fun_div (((hasDerivAt_id' _).const_mul 3).const_sub df) (by positivity)
  rw [hder.deriv]
  field_simp
  ring

/-- At the uncorrected tune-out detuning Δ₁ = df/3, the derivative of the scalar potential (in units of K) with respect to the ground hyperfine energy ee, taken at ee = 0, is −27/(2·df²). -/
theorem scalar_shift_slope_at_uncorrected_tune_out (df : ℝ) (hdf : 0 < df) (hne : df / 3 + 0 - df ≠ 0) (hne1 : df / 3 + 0 ≠ 0) :
    deriv (fun ee ↦ 2 / (df / 3 + ee - df) + 1 / (df / 3 + ee)) 0 = (-27) / (2 * df ^ 2) := by
  have hder : HasDerivAt (fun ee ↦ 2 / (df / 3 + ee - df) + 1 / (df / 3 + ee)) _ 0 :=
    ((hasDerivAt_const _ 2).fun_div (((hasDerivAt_id' _).const_add (df / 3)).sub_const df) (by positivity)).fun_add ((hasDerivAt_const _ 1).fun_div ((hasDerivAt_id' _).const_add (df / 3)) (by positivity))
  rw [hder.deriv]
  ring

end GroundHyperfineStructureAndTheAlkali
